import Mathlib

/-!
# Removing the Coulomb pole in a two-electron ion: local values with the wrong and the correct gradient sign

Two nonrelativistic electrons surround a fixed nucleus of charge zt (3 for Li⁺), in atomic units. Their unperturbed ground state is Φ ∝ exp(−zt·s), with s = r₁ + r₂, t = r₁ − r₂ and u = r₁₂, the electron separation. Averages in these coordinates carry the volume weight pw = u(s² − t²).

With kinetic energy T and n = (r⃗₁ − r⃗₂)/r₁₂, the operator U = 1/r₁₂ + [T, r₁₂/2] equals −½ n·(∇₁ − ∇₂). Its local value is Ul = UΦ/Φ. Wrongly setting ∇₂r₁₂ = +∇₁r₁₂ gives instead Ũ = −½ n·(∇₁ + ∇₂), with local value Wl = ŨΦ/Φ. The closed forms of Ul and Wl are taken as hypotheses; pU and pW are their respective numerators. The theorems are algebraic identities, assuming positive zt, s and u and nonzero denominators.
-/

open Real

namespace RemovingTheCoulombPoleInA

/-- The local value obtained with the wrong gradient sign, Wl = zt·t(s² − u²)/(u(s² − t²)), multiplied by the volume weight, equals the polynomial zt·t(s² − u²). -/
theorem weight_mul_wrong_sign_local_value_eq_polynomial (zt s u t Wl pW pw : ℝ) (hzt : 0 < zt) (hs : 0 < s) (hu : 0 < u)
    (hne : u * (s ^ 2 - t ^ 2) ≠ 0)
    (eWl : Wl = zt * t * (s ^ 2 - u ^ 2) / (u * (s ^ 2 - t ^ 2)))
    (epW : pW = zt * t * (s ^ 2 - u ^ 2)) (epw : pw = u * (s ^ 2 - t ^ 2)) :
    pw * Wl = pW := by
  subst epw epW eWl
  grind

/-- The correct local value, Ul = zt·s(u² − t²)/(u(s² − t²)), multiplied by the volume weight, equals the polynomial zt·s(u² − t²). -/
theorem weight_mul_correct_local_value_eq_polynomial (zt s u t Ul pU pw : ℝ) (hzt : 0 < zt) (hs : 0 < s) (hu : 0 < u)
    (hne : u * (s ^ 2 - t ^ 2) ≠ 0)
    (eUl : Ul = zt * s * (u ^ 2 - t ^ 2) / (u * (s ^ 2 - t ^ 2)))
    (epU : pU = zt * s * (u ^ 2 - t ^ 2)) (epw : pw = u * (s ^ 2 - t ^ 2)) :
    pw * Ul = pU := by
  subst epw epU eUl
  grind

/-- The difference between zt·u/s and the correct local value Ul equals zt·t²(s² − u²)/(u·s(s² − t²)). -/
theorem charge_mul_u_div_s_sub_correct_local_value (zt s u t Ul : ℝ) (hzt : 0 < zt) (hs : 0 < s) (hu : 0 < u)
    (hne : u * (s ^ 2 - t ^ 2) ≠ 0) (hne1 : u * s * (s ^ 2 - t ^ 2) ≠ 0)
    (eUl : Ul = zt * s * (u ^ 2 - t ^ 2) / (u * (s ^ 2 - t ^ 2))) :
    zt * u / s - Ul = zt * t ^ 2 * (s ^ 2 - u ^ 2) / (u * s * (s ^ 2 - t ^ 2)) := by
  subst eUl
  grind

end RemovingTheCoulombPoleInA
